import Mathlib

/-!
# Atomic layer etching of silicon: surface coverage and removal per cycle

A silicon surface is etched in cycles of two separate steps: chlorination modifies the surface layer, and ion bombardment removes the modified part. The coverage is the modified fraction of the layer. It is assumed to grow during chlorination at a rate proportional to the unmodified fraction, to decay during bombardment at a rate proportional to the coverage itself, and to stay constant between steps.

In the first theorem, x is the rate constant of chlorination, t the time since this step began, and q the coverage at its start. In the second theorem, x is instead the rate constant of chlorination times the duration of that step, and y is the rate constant of removal times the duration of the bombardment. The cycles there have reached the periodic state, in which the coverage repeats from cycle to cycle.
-/

open Real

namespace AtomicLayerEtchingOfSiliconSurface

/-- The coverage 1 − (1 − q)·exp(−x·t) has a time derivative equal to x times the unmodified fraction of the layer. -/
theorem coverage_during_chlorination_satisfies_rate_equation (x t q : ℝ) (hx : 0 < x) (ht : 0 < t) (hq : 0 < q) :
    deriv (fun t ↦ 1 - (1 - q) * exp ((-x) * t)) t = x * (1 - (1 - (1 - q) * exp ((-x) * t))) := by
  have hder : HasDerivAt (fun t ↦ 1 - (1 - q) * exp ((-x) * t)) _ t :=
    (((hasDerivAt_id' _).const_mul (-x)).exp.const_mul (1 - q)).const_sub 1
  rw [hder.deriv]
  ring

/-- The fraction of a layer that bombardment removes per cycle in the periodic state is (1 − exp(−x))·(1 − exp(−y)) / (1 − exp(−x − y)). Its derivative with respect to x at fixed y is exp(−x)·(1 − exp(−y))² / (1 − exp(−x − y))². -/
theorem deriv_removed_layer_fraction_wrt_chlorination_exponent (x y : ℝ) (hx : 0 < x) (hy : 0 < y) (hne : 1 - exp ((-x) - y) ≠ 0)
    (hne1 : (1 - exp ((-x) - y)) ^ 2 ≠ 0) :
    deriv (fun x ↦ (1 - exp (-x)) * (1 - exp (-y)) / (1 - exp ((-x) - y))) x = exp (-x) * (1 - exp (-y)) ^ 2 / (1 - exp ((-x) - y)) ^ 2 := by
  have hder : HasDerivAt (fun x ↦ (1 - exp (-x)) * (1 - exp (-y)) / (1 - exp ((-x) - y))) _ x :=
    (((hasDerivAt_id' _).fun_neg.exp.const_sub 1).mul_const (1 - exp (-y))).fun_div (((hasDerivAt_id' _).fun_neg.sub_const y).exp.const_sub 1) hne
  rw [hder.deriv]
  simp only [Real.exp_add, Real.exp_sub, Real.exp_neg]
  field_simp
  ring

end AtomicLayerEtchingOfSiliconSurface
